import Mathlib

/-!
# Biaxial stress relaxation in an oxide layer at fixed in-plane strain

A flat oxide layer on a rigid silicon wafer keeps its in-plane strain after it forms, while its stress relaxes at constant temperature. The oxide is an isotropic Maxwell solid without viscous volume change. The stress is equal in both in-plane directions and zero normal to the free surface.

Ey is Young's modulus, nu the Poisson ratio and eta the shear viscosity. The time since the layer formed is q, sb is the in-plane stress at q = 0, and sig is the in-plane stress at time q. Tension is positive, and sb is taken as tensile. The relaxation time of the biaxial stress is 6·eta·(1 − nu)/Ey, and the shear modulus is Ey/(2(1 + nu)).
-/

open Real

namespace BiaxialStressRelaxationInAnOxide

/-- For an in-plane stress that decays exponentially from sb with the time constant 6·eta·(1 − nu)/Ey, the elastic in-plane strain rate is the negative of the viscous strain rate sig/(6·eta). -/
theorem elastic_strain_rate_eq_neg_viscous_strain_rate (q eta Ey sb nu sig : ℝ) (hq : 0 < q) (heta : 0 < eta) (hEy : 0 < Ey) (hsb : 0 < sb)
    (hnu : 0 < nu) (hne : 6 * eta * (1 - nu) ≠ 0)
    (esig : sig = sb * exp ((-q) * Ey / (6 * eta * (1 - nu)))) :
    (1 - nu) / Ey * deriv (fun q ↦ sb * exp ((-q) * Ey / (6 * eta * (1 - nu)))) q = (-sig) / (6 * eta) := by
  subst esig
  have hder : HasDerivAt (fun q ↦ sb * exp ((-q) * Ey / (6 * eta * (1 - nu)))) _ q :=
    (((hasDerivAt_id' _).fun_neg.mul_const Ey).div_const (6 * eta * (1 - nu))).exp.const_mul sb
  rw [hder.deriv]
  grind

/-- The biaxial relaxation time equals 3(1 − nu)/(1 + nu) times the Maxwell time for pure shear, which is the shear viscosity divided by the shear modulus. -/
theorem biaxial_relaxation_time_eq_factor_mul_shear_relaxation_time (eta Ey nu : ℝ) (heta : 0 < eta) (hEy : 0 < Ey) (hnu : 0 < nu) :
    6 * eta * (1 - nu) / Ey = 3 * (1 - nu) / (1 + nu) * eta / (Ey / (2 * (1 + nu))) := by
  field_simp
  ring

end BiaxialStressRelaxationInAnOxide
